import Mathlib

/-!
# Sensitivity of the dendrite bridging time to bias and anion mobility

Two parallel metal lines are covered by a liquid film of dilute binary electrolyte. Metal dissolves from the positive line and deposits on the negative one, from which a dendrite front grows across the gap. The solution ahead of the front is neutral and uniform, its ions move by drift alone, and the liquid behind the front holds no ions. The front therefore moves at the drift speed of the anions. The full, constant bias drops uniformly over the remaining gap. These premises give the bridging time Ls² / (2 · ms · Vs), counted from the formation of the depleted front. Here Ls is the initial gap between the lines, Vs the bias between them, and ms the anion mobility (drift speed per field, as a positive magnitude).
-/

open Real

namespace SensitivityOfTheDendriteBridgingTime

/-- At fixed initial gap and anion mobility, the logarithmic derivative of the bridging time with respect to the logarithm of the bias is −1. -/
theorem bridging_time_log_sensitivity_to_bias (Ls Vs ms : ℝ) (hLs : 0 < Ls) (hVs : 0 < Vs) (hms : 0 < ms) :
    Vs * deriv (fun Vs ↦ log (Ls ^ 2 / (2 * ms * Vs))) Vs = -1 := by
  have hder : HasDerivAt (fun Vs ↦ log (Ls ^ 2 / (2 * ms * Vs))) _ Vs :=
    ((hasDerivAt_const _ (Ls ^ 2)).fun_div ((hasDerivAt_id' _).const_mul (2 * ms)) (by positivity)).log (by positivity)
  rw [hder.deriv]
  field_simp
  ring

/-- At fixed initial gap and bias, the logarithmic derivative of the bridging time with respect to the logarithm of the anion mobility is −1. -/
theorem bridging_time_log_sensitivity_to_anion_mobility (Ls Vs ms : ℝ) (hLs : 0 < Ls) (hVs : 0 < Vs) (hms : 0 < ms) :
    ms * deriv (fun ms ↦ log (Ls ^ 2 / (2 * ms * Vs))) ms = -1 := by
  have hder : HasDerivAt (fun ms ↦ log (Ls ^ 2 / (2 * ms * Vs))) _ ms :=
    ((hasDerivAt_const _ (Ls ^ 2)).fun_div (((hasDerivAt_id' _).const_mul 2).mul_const Vs) (by positivity)).log (by positivity)
  rw [hder.deriv]
  field_simp
  ring

end SensitivityOfTheDendriteBridgingTime
